import Mathlib

/-!
# Metal adlayer density and desorption in metal-rich nitride growth

A nitride film with one metal atom per nitrogen atom grows under constant fluxes with a metal excess. Every active nitrogen atom binds one metal atom, and the surplus metal forms a mobile adlayer, which loses metal by desorption in proportion to its areal density. As long as there are no droplets, the density changes at the rate f − g·n/q. Here n is the density at time t (nsol in the theorem), n0 is its initial value, and q is the density of the saturated adlayer. The excess flux f is the flux of sticking metal atoms minus that of active nitrogen atoms, and g is the desorption flux of the saturated adlayer.

The temperature dependence of this desorption flux is b·exp(−w/u), where u is the absolute temperature, b is the constant prefactor (a flux), and w is the activation energy of desorption divided by the Boltzmann constant.
-/

open Real

namespace MetalAdlayerDensityAndDesorptionIn

/-- The exponential expression for the adlayer density satisfies the metal balance: its time derivative equals the excess flux minus the desorption flux at that density. -/
theorem adlayer_density_satisfies_metal_balance (t n0 q f g nsol : ℝ) (ht : 0 < t) (hn0 : 0 < n0) (hq : 0 < q) (hf : 0 < f) (hg : 0 < g)
    (ensol : nsol = f * q / g + (n0 - f * q / g) * exp ((-g) * t / q)) :
    deriv (fun t ↦ f * q / g + (n0 - f * q / g) * exp ((-g) * t / q)) t = f - g * nsol / q := by
  subst ensol
  have hder : HasDerivAt (fun t ↦ f * q / g + (n0 - f * q / g) * exp ((-g) * t / q)) _ t :=
    ((((hasDerivAt_id' _).const_mul (-g)).div_const q).exp.const_mul (n0 - f * q / g)).const_add (f * q / g)
  rw [hder.deriv]
  field_simp
  ring

/-- At time zero, the expression for the adlayer density gives the initial density n0. -/
theorem adlayer_density_at_time_zero (n0 q f g : ℝ) (hn0 : 0 < n0) (hq : 0 < q) (hf : 0 < f) (hg : 0 < g) :
    f * q / g + (n0 - f * q / g) * exp ((-g) * 0 / q) = n0 := by
  norm_num

/-- The derivative of the saturated adlayer's desorption flux with respect to temperature is the flux itself times w/u². -/
theorem deriv_saturated_desorption_flux_wrt_temperature (u w b : ℝ) (hu : 0 < u) (hw : 0 < w) (hb : 0 < b) :
    deriv (fun u ↦ b * exp ((-w) / u)) u = w / u ^ 2 * b * exp ((-w) / u) := by
  have hder : HasDerivAt (fun u ↦ b * exp ((-w) / u)) _ u :=
    ((hasDerivAt_const _ (-w)).fun_div (hasDerivAt_id' _) (by positivity)).exp.const_mul b
  rw [hder.deriv]
  ring

end MetalAdlayerDensityAndDesorptionIn
